import Mathlib

/-!
# Mobile share and effective diffusion of platinum in silicon

Platinum dissolved in silicon is either interstitial and mobile or substitutional and immobile. The two forms exchange by the kick-out reaction, in which an interstitial metal atom takes a lattice site and releases a silicon self-interstitial. The exchange is taken to be fast enough to stay in local balance at constant temperature.

The symbol r is the ratio of substitutional to interstitial metal concentration in thermal equilibrium. The symbol sg is the self-interstitial supersaturation, the self-interstitial concentration divided by its equilibrium value, and d is its excess over 1, so that sg = 1 + d. Local balance makes the mobile share of the metal sg/(sg + r) = 1/(1 + r/sg). For a spatially uniform supersaturation, the effective diffusion coefficient is this share times the constant diffusion coefficient of interstitial metal.
-/

open Real

namespace MobileShareAndEffectiveDiffusionOf

/-- The derivative of the mobile share sg/(sg + r) with respect to the supersaturation sg is r/(sg + r)². -/
theorem deriv_mobile_share_wrt_supersaturation (r sg : ℝ) (hr : 0 < r) (hsg : 0 < sg) :
    deriv (fun sg ↦ sg / (sg + r)) sg = r / (sg + r) ^ 2 := by
  have hder : HasDerivAt (fun sg ↦ sg / (sg + r)) _ sg :=
    (hasDerivAt_id' _).fun_div ((hasDerivAt_id' _).add_const r) (by positivity)
  rw [hder.deriv]
  ring

/-- The effective diffusion coefficient at supersaturation 1 + d, divided by its value at supersaturation 1, is 1 + d r/(1 + r + d). -/
theorem effective_diffusion_acceleration_factor (r d : ℝ) (hr : 0 < r) (hd : 0 < d) :
    1 / (1 + r / (1 + d)) / (1 / (1 + r)) = 1 + d * r / (1 + r + d) := by
  field_simp
  ring

end MobileShareAndEffectiveDiffusionOf
